import Mathlib

/-!
# Calogero model: cancellation of three-body terms and the ground-state energy as a random-matrix mean

In the rational Calogero model, N bosons on a line in a harmonic trap interact through the pair potential λ(λ − 1)/(xᵢ − xⱼ)², with λ > 0. Lengths are in units of √(ħ/mω), energies in ħω. The ground state is ψ₀ = Π(i<j) |xᵢ − xⱼ|^λ · exp(−½ Σᵢ xᵢ²). In Σᵢ (∂ ln ψ₀/∂xᵢ)², each triple of particles, with positions x, y, z, contributes three fractions times 2λ².

For λ = β/2 with β = 1, 2 or 4, ψ₀² is proportional to the eigenvalue density of N × N Hermitian matrices M with weight exp(−tr M²) and β real components per off-diagonal entry. Then tr M² consists of N + βN(N − 1)/2 Gaussian quadratic terms, each of mean ½.

Below, lam is λ, n is N treated as a real number, and Eg is the ground-state energy, whose formula is assumed.
-/

open Real

namespace CalogeroModelCancellationOfThreeBody

/-- For three distinct positive positions x, y, z, the three-body fractions 1/((x − y)(x − z)) and 1/((y − x)(y − z)) add up to minus the third, 1/((z − x)(z − y)). -/
theorem three_body_terms_cancel (x y z : ℝ) (hx : 0 < x) (hy : 0 < y) (hz : 0 < z) (hne : (x - y) * (x - z) ≠ 0)
    (hne1 : (y - x) * (y - z) ≠ 0) (hne2 : (z - x) * (z - y) ≠ 0) :
    1 / ((x - y) * (x - z)) + 1 / ((y - x) * (y - z)) = (-1) / ((z - x) * (z - y)) := by
  grind

/-- For positive λ and N, half of N + 2λN(N − 1)/2, the number of Gaussian terms in tr M² when β = 2λ, equals the ground-state energy Eg = N/2 + λN(N − 1)/2. -/
theorem half_gaussian_term_count_eq_ground_energy (lam n Eg : ℝ) (hlam : 0 < lam) (hn : 0 < n) (eEg : Eg = n / 2 + lam * n * (n - 1) / 2) :
    (n + 2 * lam * n * (n - 1) / 2) / 2 = Eg := by
  subst eEg
  ring

end CalogeroModelCancellationOfThreeBody
